import Mathlib

/-!
# Aspect ratio and mean etch rate of a trench

A trench of constant width w is etched from zero depth through a mask of zero thickness. Its aspect ratio a is depth divided by width. The etch rate at the bottom is R₀/(1 + kap·a), where R₀ is the constant rate at zero depth and kap > 0 is a dimensionless coefficient that sets how strongly the rate falls with aspect ratio.

The symbol tau = R₀t/w is the scaled time, with t the etch time. The aspect ratio reached at tau is (√(1 + 2·kap·tau) − 1)/kap. A is the aspect ratio at the end of an etch. The mean rate is the final depth divided by the whole etch time; in units of R₀ it is 1/(1 + kap·A/2).
-/

open Real

namespace AspectRatioAndMeanEtchRate

/-- For positive kap and tau, the aspect ratio a = (√(1 + 2·kap·tau) − 1)/kap satisfies the rate equation da/dtau = 1/(1 + kap·a). -/
theorem aspect_ratio_satisfies_rate_equation (kap tau : ℝ) (hkap : 0 < kap) (htau : 0 < tau)
    (hne : 1 + kap * ((√(1 + 2 * kap * tau) - 1) / kap) ≠ 0) :
    deriv (fun tau ↦ (√(1 + 2 * kap * tau) - 1) / kap) tau = 1 / (1 + kap * ((√(1 + 2 * kap * tau) - 1) / kap)) := by
  have hder : HasDerivAt (fun tau ↦ (√(1 + 2 * kap * tau) - 1) / kap) _ tau :=
    (((((hasDerivAt_id' _).const_mul (2 * kap)).const_add 1).sqrt (by positivity)).sub_const 1).div_const kap
  rw [hder.deriv]
  grind

/-- The derivative of the mean rate in units of R₀, 1/(1 + kap·A/2), with respect to the final aspect ratio A equals −kap/2 at A = 0. -/
theorem mean_rate_slope_at_zero_aspect_ratio (kap : ℝ) (hkap : 0 < kap) (hne : 1 + kap * 0 / 2 ≠ 0) :
    deriv (fun A ↦ 1 / (1 + kap * A / 2)) 0 = (-kap) / 2 := by
  have hder : HasDerivAt (fun A ↦ 1 / (1 + kap * A / 2)) _ 0 :=
    (hasDerivAt_const _ 1).fun_div ((((hasDerivAt_id' _).const_mul kap).div_const 2).const_add 1) (by positivity)
  rw [hder.deriv]
  ring

end AspectRatioAndMeanEtchRate
